import Mathlib

/-!
# Stored electrons in an exponentially graded step-recovery diode

Electrons are injected at low level into the p region x > 0 of an n⁺p diode whose acceptor density grows as exp(x/l0). Their diffusion coefficient D0 and lifetime τ are constant. The built-in field drives them toward the junction at speed v0 = D0/l0, so their excess density n has flux −D0·∂n/∂x − v0·n.

In the first-order profile, nq is the excess density at x, n0 its edge value at x = 0, and J0 the electron flux there: terminal current divided by elementary charge and junction area.

The Laplace-transformed density decays as exp(−kx), with k = (1 + √(1 + 4·l0²·sg/D0))/(2·l0), where sg = s + 1/τ and s is the transform variable. With θ = l0²/D0 the diffusion time across the grading length, ep = θ/τ, wk = √(1 + 4·ep), and gk = (1 + wk)/2 is k·l0 at s = 0.
-/

open Real

namespace StoredElectronsInAnExponentiallyGraded

/-- For positive edge density n0 and forward edge flux J0 > 0, the profile (n0 − J0·x/D0)·exp(−x/l0) carries the drift-diffusion flux J0·exp(−x/l0) at every x > 0. -/
theorem flux_of_first_order_profile (x D0 l0 n0 J0 nq v0 : ℝ) (hx : 0 < x) (hD0 : 0 < D0) (hl0 : 0 < l0) (hn0 : 0 < n0)
    (hJ0 : 0 < J0) (enq : nq = (n0 - J0 * x / D0) * exp ((-x) / l0)) (ev0 : v0 = D0 / l0) :
    (-D0) * deriv (fun x ↦ (n0 - J0 * x / D0) * exp ((-x) / l0)) x - v0 * nq = J0 * exp ((-x) / l0) := by
  subst ev0 enq
  have hder : HasDerivAt (fun x ↦ (n0 - J0 * x / D0) * exp ((-x) / l0)) _ x :=
    ((((hasDerivAt_id' _).const_mul J0).div_const D0).const_sub n0).fun_mul ((hasDerivAt_id' _).fun_neg.div_const l0).exp
  rw [hder.deriv]
  field_simp
  ring

/-- The derivative of k·l0, the decay constant times the grading length, with respect to sg at sg = 0 equals the diffusion time l0²/D0. -/
theorem slope_of_scaled_decay_constant_eq_diffusion_time (D0 l0 : ℝ) (hD0 : 0 < D0) (hl0 : 0 < l0) :
    deriv (fun sg ↦ (1 + √(1 + 4 * l0 ^ 2 * sg / D0)) / (2 * l0) * l0) 0 = l0 ^ 2 / D0 := by
  have hder : HasDerivAt (fun sg ↦ (1 + √(1 + 4 * l0 ^ 2 * sg / D0)) / (2 * l0) * l0) _ 0 :=
    (((((((hasDerivAt_id' _).const_mul (4 * l0 ^ 2)).div_const D0).const_add 1).sqrt (by positivity)).const_add 1).div_const (2 * l0)).mul_const l0
  rw [hder.deriv]
  grind

/-- For a positive ratio ep of diffusion time to lifetime, gk = (1 + √(1 + 4·ep))/2 satisfies gk·(gk − 1) = ep. -/
theorem steady_scaled_decay_constant_quadratic_relation (ep wk gk : ℝ) (hep : 0 < ep) (ewk : wk = √(1 + 4 * ep)) (egk : gk = (1 + wk) / 2) :
    gk * (gk - 1) = ep := by
  subst egk ewk
  grind

end StoredElectronsInAnExponentiallyGraded
